import Mathlib

/-!
# Coarsening of islands by two-dimensional adatom diffusion and edge attachment

Fixed-shape islands (base radius r, volume a·r³, atomic volume Om) coarsen self-similarly at constant total volume by quasi-stationary two-dimensional adatom diffusion (coefficient Ds) and edge attachment (velocity ks). The adatom density at distance y from an island's centre equals the mean-field value cb at y = Ls; Js counts atoms flowing inward per unit time. The density in equilibrium with the island is ce = cinf·(1+el/r), with capillary length el; cb = cinf·(1+el/rc) defines the critical radius rc. Lm and Lsym denote ln(Ls/rc), which approximates ln(Ls/r); Lsym = ½·ln(rc/rs), with rs a constant length. vfull is dr/dt, and Gsym = 2π·Om·cinf·el/(3a). With u = r/rc, g3 and g4 are du/d(ln rc) under attachment and diffusion control respectively; nu3 = Gsym·ks/(rc²·drc/dt) and nu4 = Gsym·Ds/(Lsym·rc³·drc/dt) are assigned their Lifshitz–Slyozov values. Under diffusion control, Phi = rc⁴·(Lsym−1/8) is proportional to the time since an origin t₀.
-/

open Real

namespace CoarseningOfIslandsByTwoDimensional

/-- For the adatom density c(y) = cb − Js·ln(Ls/y)/(2π·Ds), with Js = 2π(cb − ce)/(ln(Ls/r)/Ds + 1/(ks·r)), the inward diffusion current 2π·y·Ds·dc/dy equals Js at every distance y > 0. -/
theorem logarithmic_profile_carries_constant_current (r y Ds ks Ls cb ce Js : ℝ) (hr : 0 < r) (hy : 0 < y) (hDs : 0 < Ds) (hks : 0 < ks)
    (hLs : 0 < Ls) (hcb : 0 < cb) (hce : 0 < ce) (hne : log (Ls / r) / Ds + 1 / (ks * r) ≠ 0)
    (eJs : Js = 2 * π * (cb - ce) / (log (Ls / r) / Ds + 1 / (ks * r))) :
    2 * π * y * Ds * deriv (fun y ↦ cb - 2 * π * (cb - ce) / (log (Ls / r) / Ds + 1 / (ks * r)) * log (Ls / y) / (2 * π * Ds)) y = Js := by
  subst eJs
  have hder : HasDerivAt (fun y ↦ cb - 2 * π * (cb - ce) / (log (Ls / r) / Ds + 1 / (ks * r)) * log (Ls / y) / (2 * π * Ds)) _ y :=
    (((((hasDerivAt_const _ Ls).fun_div (hasDerivAt_id' _) (by positivity)).log (by positivity)).const_mul (2 * π * (cb - ce) / (log (Ls / r) / Ds + 1 / (ks * r)))).div_const (2 * π * Ds)).const_sub cb
  rw [hder.deriv]
  field_simp
  ring

/-- For the same logarithmic density profile and the same Js, the attachment current across the island's perimeter, 2π·r·ks·(c(r) − ce), equals Js. -/
theorem edge_attachment_current_equals_diffusion_current (r Ds ks Ls cb ce Js : ℝ) (hr : 0 < r) (hDs : 0 < Ds) (hks : 0 < ks) (hLs : 0 < Ls)
    (hcb : 0 < cb) (hce : 0 < ce) (hne : log (Ls / r) / Ds + 1 / (ks * r) ≠ 0)
    (eJs : Js = 2 * π * (cb - ce) / (log (Ls / r) / Ds + 1 / (ks * r))) :
    2 * π * r * ks * (cb - 2 * π * (cb - ce) / (log (Ls / r) / Ds + 1 / (ks * r)) * log (Ls / r) / (2 * π * Ds) - ce) = Js := by
  subst eJs
  grind

/-- The volume balance, with adatom current 2π·cinf·el·(1/rc − 1/r)/(Lm/Ds + 1/(ks·r)) into an island of volume a·r³, gives the radial growth rate Gsym·(r/rc − 1)/(r³·(Lm/Ds + 1/(ks·r))). -/
theorem island_growth_rate_from_volume_balance (r a Om Ds ks Lm rc cinf el Gsym vfull : ℝ) (hr : 0 < r) (ha : 0 < a) (hOm : 0 < Om)
    (hDs : 0 < Ds) (hks : 0 < ks) (hLm : 0 < Lm) (hrc : 0 < rc) (hcinf : 0 < cinf)
    (hel : 0 < el) (hne : deriv (fun r ↦ a * r ^ 3) r ≠ 0)
    (eGsym : Gsym = 2 * π * Om * cinf * el / (3 * a))
    (evfull : vfull = Om * 2 * π * cinf * el * (1 / rc - 1 / r) / (Lm / Ds + 1 / (ks * r)) / deriv (fun r ↦ a * r ^ 3) r) :
    vfull = Gsym * (r / rc - 1) / (r ^ 3 * (Lm / Ds + 1 / (ks * r))) := by
  subst evfull eGsym
  have hder : HasDerivAt (fun r ↦ a * r ^ 3) _ r :=
    ((hasDerivAt_id' _).fun_pow 3).const_mul a
  rw [hder.deriv]
  field_simp
  ring

/-- Under attachment control with nu3 = 27/4, the scaled growth rate g3 = nu3·(u − 1)/u² − u factorises as −(u − 3/2)²(u + 3)/u², with a double zero at u = 3/2. -/
theorem attachment_limited_scaled_rate_has_double_zero (u nu3 g3 : ℝ) (hu : 0 < u) (enu3 : nu3 = 27 / 4) (eg3 : g3 = nu3 * (u - 1) / u ^ 2 - u) :
    g3 = (-(u - 3 / 2) ^ 2) * (u + 3) / u ^ 2 := by
  subst eg3 enu3
  field_simp
  ring

/-- Under diffusion control with nu4 = 256/27, the scaled growth rate g4 = nu4·(u − 1)/u³ − u factorises as −(u − 4/3)²(u² + 8u/3 + 16/3)/u³, with a double zero at u = 4/3. -/
theorem diffusion_limited_scaled_rate_has_double_zero (u nu4 g4 : ℝ) (hu : 0 < u) (enu4 : nu4 = 256 / 27)
    (eg4 : g4 = nu4 * (u - 1) / u ^ 3 - u) :
    g4 = (-(u - 4 / 3) ^ 2) * (u ^ 2 + 8 * u / 3 + 16 / 3) / u ^ 3 := by
  subst eg4 enu4
  field_simp
  ring

/-- With Lsym = ½·ln(rc/rs) depending on the critical radius, the derivative of rc⁴·(Lsym − 1/8) with respect to rc is 4·Lsym·rc³. -/
theorem derivative_of_log_corrected_fourth_power_of_radius (rc rs Lsym : ℝ) (hrc : 0 < rc) (hrs : 0 < rs) (eLsym : Lsym = log (rc / rs) / 2) :
    deriv (fun rc ↦ rc ^ 4 * (log (rc / rs) / 2 - 1 / 8)) rc = 4 * Lsym * rc ^ 3 := by
  subst eLsym
  have hder : HasDerivAt (fun rc ↦ rc ^ 4 * (log (rc / rs) / 2 - 1 / 8)) _ rc :=
    ((hasDerivAt_id' _).fun_pow 4).fun_mul (((((hasDerivAt_id' _).div_const rs).log (by positivity)).div_const 2).sub_const (1 / 8))
  rw [hder.deriv]
  field_simp
  ring

/-- For Phi = rc⁴·(Lsym − 1/8) with Lsym = ½·ln(rc/rs) ≠ 0, the ratio Phi/(rc·dPhi/drc), which is the local coarsening exponent d(ln rc)/d(ln Phi), equals 1/4 − 1/(32·Lsym). -/
theorem diffusion_limited_local_coarsening_exponent (rc rs Lsym Phi : ℝ) (hrc : 0 < rc) (hrs : 0 < rs)
    (hne : rc * deriv (fun rc ↦ rc ^ 4 * (log (rc / rs) / 2 - 1 / 8)) rc ≠ 0)
    (hne1 : 32 * Lsym ≠ 0) (eLsym : Lsym = log (rc / rs) / 2)
    (ePhi : Phi = rc ^ 4 * (Lsym - 1 / 8)) :
    Phi / (rc * deriv (fun rc ↦ rc ^ 4 * (log (rc / rs) / 2 - 1 / 8)) rc) = 1 / 4 - 1 / (32 * Lsym) := by
  subst ePhi eLsym
  have hder : HasDerivAt (fun rc ↦ rc ^ 4 * (log (rc / rs) / 2 - 1 / 8)) _ rc :=
    ((hasDerivAt_id' _).fun_pow 4).fun_mul (((((hasDerivAt_id' _).div_const rs).log (by positivity)).div_const 2).sub_const (1 / 8))
  rw [hder.deriv]
  grind

end CoarseningOfIslandsByTwoDimensional
